import Mathlib

/-!
# Growth of a stress void in a wide metal plate

A stress-free void of fixed radius a grows by atomic diffusion in a linearly elastic metal plate, initially under uniform tension σ₀. The mean normal stress σ obeys a radial diffusion equation with diffusivity κ; the growth rate is proportional to its gradient at the void's edge.

The cubic elastic constants C₁₁ and C₁₂ are ca and cb; ea, eb, ec are the normal elastic strains along the cube axes.

In the steady state with σ₀ held at radius R, σ/σ₀ = ln(rho)/Lam, where rho = r/a, r is the distance from the void's axis, and Lam = ln(R/a).

In an infinite plate at long times t, the growth rate is approximately proportional to ∫₀^∞ e^(−y)/(y[π² + (Lam − ln y)²]) dy. Here y is a dimensionless integration variable, and Lam instead means ln(4κt/a²) − 2γ, with γ Euler's constant.
-/

open Real

namespace GrowthOfAStressVoidIn

/-- For positive elastic constants and strains, the mean of the three normal stresses given by Hooke's law for a cubic crystal equals the bulk modulus (C₁₁ + 2C₁₂)/3 times the elastic dilatation ea + eb + ec. -/
theorem mean_stress_eq_bulk_modulus_mul_dilatation (ca cb ea eb ec : ℝ) (hca : 0 < ca) (hcb : 0 < cb) (hea : 0 < ea) (heb : 0 < eb)
    (hec : 0 < ec) :
    (ca * ea + cb * (eb + ec) + (ca * eb + cb * (ea + ec)) + (ca * ec + cb * (ea + eb))) / 3 = (ca + 2 * cb) / 3 * (ea + eb + ec) := by
  ring

/-- For the steady stress profile ln(rho)/Lam with Lam = ln(R/a) > 0, the scaled flow of atoms through a circle, its circumference 2π·rho times the stress gradient with respect to rho, equals 2π/Lam at every rho > 0. -/
theorem steady_flow_through_circle_independent_of_radius (rho Lam : ℝ) (hrho : 0 < rho) (hLam : 0 < Lam) :
    2 * π * rho * deriv (fun rho ↦ log rho / Lam) rho = 2 * π / Lam := by
  have hder : HasDerivAt (fun rho ↦ log rho / Lam) _ rho :=
    ((hasDerivAt_id' _).log (by positivity)).div_const Lam
  rw [hder.deriv]
  field_simp

/-- For y > 0 and Lam > 0, the derivative of 1/2 − arctan((Lam − ln y)/π)/π with respect to y is 1/(y[π² + (Lam − ln y)²]), the factor multiplying e^(−y) in the long-time integral for the growth rate. -/
theorem antiderivative_of_long_time_rate_kernel (y Lam : ℝ) (hy : 0 < y) (hLam : 0 < Lam) (hne : y * (π ^ 2 + (Lam - log y) ^ 2) ≠ 0) :
    deriv (fun y ↦ 1 / 2 - arctan ((Lam - log y) / π) / π) y = 1 / (y * (π ^ 2 + (Lam - log y) ^ 2)) := by
  have hder : HasDerivAt (fun y ↦ 1 / 2 - arctan ((Lam - log y) / π) / π) _ y :=
    (((((hasDerivAt_id' _).log (by positivity)).const_sub Lam).div_const π).arctan.div_const π).const_sub (1 / 2)
  rw [hder.deriv]
  field_simp

end GrowthOfAStressVoidIn
